import Mathlib

/-!
# Stresses in a thin elastic plate loaded by a ring of radial force

A flat, uniform, isotropic, linearly elastic plate in plane stress has no temperature rise. A radial force pl per unit area acts outward on the cylindrical surface of radius a inside the material. Y is Young's modulus, nu is Poisson's ratio, and r is the distance from the centre of the ring.

The outward radial displacement is taken as uin = B·r inside the ring and uout = B·a²/r outside it, where B is the strain inside the ring. Hooke's law gives the radial stress srin inside, and the radial stress srout and hoop stress stout outside, with tension positive. The force pl is set equal to srin minus the outer radial stress at r = a, as the balance of forces at the ring requires.
-/

open Real

namespace StressesInAThinElasticPlate

/-- For the displacement B·a²/r outside the ring, the radial stress and the hoop stress are equal in size and opposite in sign. -/
theorem outer_radial_stress_eq_neg_hoop_stress (r a Y B nu uout srout stout : ℝ) (hr : 0 < r) (ha : 0 < a) (hY : 0 < Y) (hB : 0 < B)
    (hnu : 0 < nu) (hne : 1 - nu ^ 2 ≠ 0) (euout : uout = B * a ^ 2 / r)
    (esrout : srout = Y / (1 - nu ^ 2) * (deriv (fun r ↦ B * a ^ 2 / r) r + nu * uout / r))
    (estout : stout = Y / (1 - nu ^ 2) * (uout / r + nu * deriv (fun r ↦ B * a ^ 2 / r) r)) :
    srout = -stout := by
  subst estout esrout euout
  have hder : HasDerivAt (fun r ↦ B * a ^ 2 / r) _ r :=
    (hasDerivAt_const _ (B * a ^ 2)).fun_div (hasDerivAt_id' _) (by positivity)
  rw [hder.deriv]
  ring

/-- For the displacement B·a²/r outside the ring, the radial stress is −Y·B·a²/((1 + nu)·r²). -/
theorem outer_radial_stress_formula (r a Y B nu uout srout : ℝ) (hr : 0 < r) (ha : 0 < a) (hY : 0 < Y) (hB : 0 < B)
    (hnu : 0 < nu) (hne : 1 - nu ^ 2 ≠ 0) (euout : uout = B * a ^ 2 / r)
    (esrout : srout = Y / (1 - nu ^ 2) * (deriv (fun r ↦ B * a ^ 2 / r) r + nu * uout / r)) :
    srout = (-Y) * B * a ^ 2 / ((1 + nu) * r ^ 2) := by
  subst esrout euout
  have hder : HasDerivAt (fun r ↦ B * a ^ 2 / r) _ r :=
    (hasDerivAt_const _ (B * a ^ 2)).fun_div (hasDerivAt_id' _) (by positivity)
  rw [hder.deriv]
  field_simp
  ring

/-- The force per unit area on the ring, given by the jump in radial stress there, is 2·Y·B/(1 − nu²). -/
theorem ring_force_from_inner_strain (r a Y B nu uin srin pl : ℝ) (hr : 0 < r) (ha : 0 < a) (hY : 0 < Y) (hB : 0 < B)
    (hnu : 0 < nu) (hne : 1 - nu ^ 2 ≠ 0) (euin : uin = B * r)
    (esrin : srin = Y / (1 - nu ^ 2) * (deriv (fun r ↦ B * r) r + nu * uin / r))
    (epl : pl = srin - Y / (1 - nu ^ 2) * (deriv (fun r ↦ B * a ^ 2 / r) a + nu * (B * a ^ 2 / a) / a)) :
    pl = 2 * Y * B / (1 - nu ^ 2) := by
  subst epl esrin euin
  have hder1 : HasDerivAt (fun r ↦ B * r) _ r :=
    (hasDerivAt_id' _).const_mul B
  have hder2 : HasDerivAt (fun r ↦ B * a ^ 2 / r) _ a :=
    (hasDerivAt_const _ (B * a ^ 2)).fun_div (hasDerivAt_id' _) (by positivity)
  rw [hder1.deriv, hder2.deriv]
  field_simp
  ring

/-- Twice the radial stress inside the ring equals (1 + nu) times the force per unit area on the ring. -/
theorem twice_inner_radial_stress_eq_ring_force_mul (r a Y B nu uin srin pl : ℝ) (hr : 0 < r) (ha : 0 < a) (hY : 0 < Y) (hB : 0 < B)
    (hnu : 0 < nu) (hne : 1 - nu ^ 2 ≠ 0) (euin : uin = B * r)
    (esrin : srin = Y / (1 - nu ^ 2) * (deriv (fun r ↦ B * r) r + nu * uin / r))
    (epl : pl = srin - Y / (1 - nu ^ 2) * (deriv (fun r ↦ B * a ^ 2 / r) a + nu * (B * a ^ 2 / a) / a)) :
    2 * srin = (1 + nu) * pl := by
  subst epl esrin euin
  have hder1 : HasDerivAt (fun r ↦ B * r) _ r :=
    (hasDerivAt_id' _).const_mul B
  have hder2 : HasDerivAt (fun r ↦ B * a ^ 2 / r) _ a :=
    (hasDerivAt_const _ (B * a ^ 2)).fun_div (hasDerivAt_id' _) (by positivity)
  rw [hder1.deriv, hder2.deriv]
  field_simp
  ring

end StressesInAThinElasticPlate
